import Mathlib

/-!
# Convective electron inertia and field reversal in a collapsing radio-frequency sheath

A radio-frequency electron current density J₁ cos θ, θ = ωt, can reverse the field near an electrode. The electron density n is constant in time, without production or loss, so the electron flux is uniform. Electrons have mass m, charge −e, uniform temperature Te and momentum-loss rate ν.

In the first theorem, x is position, directed into the plasma; n = n0 + s·x, with gradient s; g is the flux; u = g/n is the velocity.

In the second, x instead means j cos θ, where j = J₁/J₀, J₀ = e·kTe·(dn/dx)/(mΩ) is the reversal threshold without convective inertia, and Ω² = ν² + ω². The parameter dl is kTe/(mL²Ω²), with L the density gradient length. For ν/ω → 0, the field vanishes on the parabola Y = dl·x² − 1, where Y = j sin θ, so j² = x² + Y².
-/

open Real

namespace ConvectiveElectronInertiaAndFieldReversal

/-- For the linear density profile n = n0 + s·x and a uniform flux g, with x, n0, s and g positive, the convective term per electron mass, n·u·du/dx with u = g/n, equals −g²·s/n². -/
theorem convective_term_for_linear_density_profile (x n0 s g : ℝ) (hx : 0 < x) (hn0 : 0 < n0) (hs : 0 < s) (hg : 0 < g) :
    (n0 + s * x) * (g / (n0 + s * x)) * deriv (fun x ↦ g / (n0 + s * x)) x = (-g ^ 2) * s / (n0 + s * x) ^ 2 := by
  have hder : HasDerivAt (fun x ↦ g / (n0 + s * x)) _ x :=
    (hasDerivAt_const _ g).fun_div (((hasDerivAt_id' _).const_mul s).const_add n0) (by positivity)
  rw [hder.deriv]
  field_simp
  ring

/-- On the zero-field parabola Y = dl·x² − 1 of the inertial limit, with x and dl positive, the squared scaled current amplitude x² + Y² equals 1 + (1 − 2·dl)·x² + dl²·x⁴. -/
theorem squared_current_amplitude_on_zero_field_parabola (x dl : ℝ) (hx : 0 < x) (hdl : 0 < dl) :
    x ^ 2 + (dl * x ^ 2 - 1) ^ 2 = 1 + (1 - 2 * dl) * x ^ 2 + dl ^ 2 * x ^ 4 := by
  ring

end ConvectiveElectronInertiaAndFieldReversal
